import Mathlib

/-!
# Image strength of a dispersive surface in the nonretarded atom–surface attraction

An atom at height s in vacuum above a linear, local, sharply bounded medium has the nonretarded potential −C₃/s³. C₃ is proportional to the integral over x of the polarisability times the image strength β = (ε − 1)/(ε + 1), both at imaginary frequency ω = ix.

The image strength comes from the electrostatics of a point charge q at height s, with potentials in units of q/4πε₀. Here er is the relative permittivity ε(ix), u the height above the surface, and rho the lateral distance from the charge.

The symbols a and b are excitation frequencies of atom and medium. A single-oscillator medium has ε(ω) = 1 + wb²/(wa² − ω² − i·gm·ω), with resonance frequency wa, plasma frequency wb and damping rate gm (zero if lossless). Its surface-mode frequency ωₛ is defined by ωₛ² = wa² + wb²/2.
-/

open Real

namespace ImageStrengthOfADispersiveSurface

/-- On the surface u = 0, the vacuum-side potential of the charge and its image, of relative strength −(er − 1)/(er + 1) at the mirror point, equals the medium-side potential of a charge of relative strength 2/(er + 1) at the original position. -/
theorem image_potential_continuous_at_surface (s rho er : ℝ) (hs : 0 < s) (hrho : 0 < rho) (her : 0 < er)
    (hne : √(rho ^ 2 + (0 - s) ^ 2) ≠ 0) (hne1 : √(rho ^ 2 + (0 + s) ^ 2) ≠ 0) :
    1 / √(rho ^ 2 + (0 - s) ^ 2) - (er - 1) / (er + 1) / √(rho ^ 2 + (0 + s) ^ 2) = 2 / (er + 1) / √(rho ^ 2 + s ^ 2) := by
  field_simp
  ring

/-- At u = 0, the derivative with respect to u of the vacuum-side potential of the charge and its image equals er times that of the medium-side potential. This is the continuity of the normal component of the electric displacement. -/
theorem normal_displacement_continuous_at_surface (s rho er : ℝ) (hs : 0 < s) (hrho : 0 < rho) (her : 0 < er)
    (hne : √(rho ^ 2 + (0 - s) ^ 2) ≠ 0) (hne1 : √(rho ^ 2 + (0 + s) ^ 2) ≠ 0) :
    deriv (fun u ↦ 1 / √(rho ^ 2 + (u - s) ^ 2) - (er - 1) / (er + 1) / √(rho ^ 2 + (u + s) ^ 2)) 0 = er * deriv (fun u ↦ 2 / (er + 1) / √(rho ^ 2 + (u - s) ^ 2)) 0 := by
  have hder1 : HasDerivAt (fun u ↦ 1 / √(rho ^ 2 + (u - s) ^ 2) - (er - 1) / (er + 1) / √(rho ^ 2 + (u + s) ^ 2)) _ 0 :=
    ((hasDerivAt_const _ 1).fun_div (((((hasDerivAt_id' _).sub_const s).fun_pow 2).const_add (rho ^ 2)).sqrt (by positivity)) (by positivity)).fun_sub ((hasDerivAt_const _ ((er - 1) / (er + 1))).fun_div (((((hasDerivAt_id' _).add_const s).fun_pow 2).const_add (rho ^ 2)).sqrt (by positivity)) (by positivity))
  have hder2 : HasDerivAt (fun u ↦ 2 / (er + 1) / √(rho ^ 2 + (u - s) ^ 2)) _ 0 :=
    (hasDerivAt_const _ (2 / (er + 1))).fun_div (((((hasDerivAt_id' _).sub_const s).fun_pow 2).const_add (rho ^ 2)).sqrt (by positivity)) (by positivity)
  rw [hder1.deriv, hder2.deriv]
  field_simp
  ring

/-- For distinct positive frequencies a and b, the product of the oscillator factors 1/(a² + x²) and 1/(b² + x²) equals their difference divided by b² − a². -/
theorem oscillator_denominators_partial_fractions (x a b : ℝ) (hx : 0 < x) (ha : 0 < a) (hb : 0 < b) (hne : b ^ 2 - a ^ 2 ≠ 0) :
    1 / ((a ^ 2 + x ^ 2) * (b ^ 2 + x ^ 2)) = (1 / (a ^ 2 + x ^ 2) - 1 / (b ^ 2 + x ^ 2)) / (b ^ 2 - a ^ 2) := by
  field_simp
  ring

/-- For the lossless medium with ε(ix) = 1 + wb²/(wa² + x²), the image strength equals (wb²/2)/(ωₛ² + x²), the form of a single oscillator at the surface-mode frequency. -/
theorem lossless_image_strength_is_single_oscillator (x wa wb : ℝ) (hx : 0 < x) (hwa : 0 < wa) (hwb : 0 < wb) :
    wb ^ 2 / (wa ^ 2 + x ^ 2) / (2 + wb ^ 2 / (wa ^ 2 + x ^ 2)) = wb ^ 2 / 2 / (wa ^ 2 + wb ^ 2 / 2 + x ^ 2) := by
  field_simp
  ring

/-- The lossless permittivity 1 + wb²/(wa² − ω²) equals −1 at ω² = wa² + wb²/2, the square of the surface-mode frequency. -/
theorem permittivity_eq_neg_one_at_surface_mode (wa wb : ℝ) (hwa : 0 < wa) (hwb : 0 < wb) (hne : wa ^ 2 - (wa ^ 2 + wb ^ 2 / 2) ≠ 0) :
    1 + wb ^ 2 / (wa ^ 2 - (wa ^ 2 + wb ^ 2 / 2)) = -1 := by
  field_simp
  ring

/-- For the damped medium with ε(ix) = 1 + wb²/(wa² + gm·x + x²), the image strength equals (wb²/2)/(ωₛ² + gm·x + x²), the form of an oscillator at the surface-mode frequency with the same damping rate. -/
theorem damped_image_strength_is_damped_oscillator (x wa wb gm : ℝ) (hx : 0 < x) (hwa : 0 < wa) (hwb : 0 < wb) (hgm : 0 < gm) :
    wb ^ 2 / (wa ^ 2 + gm * x + x ^ 2) / (2 + wb ^ 2 / (wa ^ 2 + gm * x + x ^ 2)) = wb ^ 2 / 2 / (wa ^ 2 + wb ^ 2 / 2 + gm * x + x ^ 2) := by
  field_simp
  ring

end ImageStrengthOfADispersiveSurface
